import Mathlib

/-!
# Defocus phases of diffraction orders under off-axis illumination

A grating of pitch P, referred to the wafer, is imaged with light of vacuum wavelength L into a medium of refractive index N, at a distance Z from best focus. A plane wave at angle θ to the axis is labelled by u = N sin θ. Order m has u = L/(2·P0) + m·L/P, where P0 is the tuned pitch, at which orders 0 and −1 lie symmetrically about the axis. To second order in u/N, the defocus phase is −π·Z·u²/(N·L), apart from a term common to all orders.

For a source point off the grating's x axis, pupil coordinates are in units of the numerical aperture NA, so the pupil has radius 1. The source point's distance from the pupil centre is s, and Q = L/(P·NA) is the spacing of neighbouring orders along x.
-/

open Real

namespace DefocusPhasesOfDiffractionOrdersUnder

/-- The quadratic defocus phase of order −1 relative to order 0 equals (π·L·Z/N)·(1/P)·(1/P0 − 1/P). -/
theorem defocus_phase_of_order_neg_one_relative_to_order_zero (P P0 L Z N : ℝ) (hP : 0 < P) (hP0 : 0 < P0) (hL : 0 < L) (hZ : 0 < Z) (hN : 0 < N) :
    π * Z / (N * L) * ((L / (2 * P0)) ^ 2 - (L / (2 * P0) - L / P) ^ 2) = π * L * Z / N * (1 / P) * (1 / P0 - 1 / P) := by
  field_simp
  ring

/-- The quadratic defocus phase of order 0 relative to order +1 equals (π·L·Z/N)·(1/P)·(1/P + 1/P0). -/
theorem defocus_phase_of_order_zero_relative_to_order_one (P P0 L Z N : ℝ) (hP : 0 < P) (hP0 : 0 < P0) (hL : 0 < L) (hZ : 0 < Z) (hN : 0 < N) :
    π * Z / (N * L) * ((L / (2 * P0) + L / P) ^ 2 - (L / (2 * P0)) ^ 2) = π * L * Z / N * (1 / P) * (1 / P + 1 / P0) := by
  field_simp
  ring

/-- The pitch-dependent factor in the phase between orders 0 and −1 equals 1/(4·P0²) minus the square of 1/P − 1/(2·P0). -/
theorem pitch_factor_of_phase_complete_square (P P0 : ℝ) (hP : 0 < P) (hP0 : 0 < P0) :
    1 / P * (1 / P0 - 1 / P) = 1 / (4 * P0 ^ 2) - (1 / P - 1 / (2 * P0)) ^ 2 := by
  ring

/-- The quadratic defocus phase of order −2 relative to order −1 equals (π·L·Z/N)·(1/P)·(1/P0 − 3/P). -/
theorem defocus_phase_of_order_neg_two_relative_to_order_neg_one (P P0 L Z N : ℝ) (hP : 0 < P) (hP0 : 0 < P0) (hL : 0 < L) (hZ : 0 < Z) (hN : 0 < N) :
    π * Z / (N * L) * ((L / (2 * P0) - L / P) ^ 2 - (L / (2 * P0) - 2 * L / P) ^ 2) = π * L * Z / N * (1 / P) * (1 / P0 - 3 / P) := by
  field_simp
  ring

/-- If the cosine of the source point's angle from the x axis is (s² + Q² − 1)/(2·Q·s), the squared distance of order −1 from the pupil centre is 1, which places it on the pupil edge. -/
theorem order_neg_one_on_pupil_edge_at_limiting_angle (s Q : ℝ) (hs : 0 < s) (hQ : 0 < Q) :
    (s * ((s ^ 2 + Q ^ 2 - 1) / (2 * Q * s)) - Q) ^ 2 + s ^ 2 * (1 - ((s ^ 2 + Q ^ 2 - 1) / (2 * Q * s)) ^ 2) = 1 := by
  field_simp
  ring

end DefocusPhasesOfDiffractionOrdersUnder
